import Mathlib

/-!
# Charge division between two quadratic rf sheaths in series

Two planar sheaths of fixed, uniform ion density lie in series, one at the powered electrode (p) and one at the grounded walls (g). The plasma between them carries no voltage. The powered sheath holds charge Q out of a constant total Q_t, so the voltage balance is φ + η = −a_p Q² + a_g (Q_t − Q)². Here φ is the applied rf voltage, η the dc self-bias, and a_p, a_g the sheaths' voltages per squared charge.

In the theorems, ep is the asymmetry ε = a_g/a_p, and w = −(φ + η)/(a_p Q_t²) is the normalized electrode voltage with its sign reversed. They assume w > 0, a negative electrode; physically, also w ≤ 1. The physical root of the balance, taken as given, is the charge fraction

x = Q/Q_t = (ep + w)/(ep + √(ep + (1 − ep)w)).
-/

open Real

namespace ChargeDivisionBetweenTwoQuadraticRf

/-- For symmetric sheaths (ε = 1), the charge fraction is x = (1 + w)/2, linear in the voltage. -/
theorem charge_fraction_linear_in_voltage_for_symmetric_sheaths (w : ℝ) (hw : 0 < w) (hne : 1 + √(1 + (1 - 1) * w) ≠ 0) :
    (1 + w) / (1 + √(1 + (1 - 1) * w)) = (1 + w) / 2 := by
  norm_num

/-- At fixed w > 0, the derivative of the charge fraction x with respect to the asymmetry ε at the symmetric point ε = 1 is (1 − w)²/8. -/
theorem charge_fraction_deriv_in_asymmetry_at_one (w : ℝ) (hw : 0 < w) (hne : 1 + √(1 + (1 - 1) * w) ≠ 0) :
    deriv (fun ep ↦ (ep + w) / (ep + √(ep + (1 - ep) * w))) 1 = (1 - w) ^ 2 / 8 := by
  have hder : HasDerivAt (fun ep ↦ (ep + w) / (ep + √(ep + (1 - ep) * w))) _ 1 :=
    ((hasDerivAt_id' _).add_const w).fun_div ((hasDerivAt_id' _).fun_add (((hasDerivAt_id' _).fun_add (((hasDerivAt_id' _).const_sub 1).mul_const w)).sqrt (by positivity))) (by positivity)
  rw [hder.deriv]
  simp
  ring

/-- At fixed w > 0, the derivative of the charge fraction x with respect to the asymmetry ε at ε = 0, where the powered sheath takes the whole voltage, is (1 − √w)²/(2√w). -/
theorem charge_fraction_deriv_in_asymmetry_at_zero (w : ℝ) (hw : 0 < w) (hne : 0 + √(0 + (1 - 0) * w) ≠ 0) :
    deriv (fun ep ↦ (ep + w) / (ep + √(ep + (1 - ep) * w))) 0 = (1 - √w) ^ 2 / (2 * √w) := by
  have hder : HasDerivAt (fun ep ↦ (ep + w) / (ep + √(ep + (1 - ep) * w))) _ 0 :=
    ((hasDerivAt_id' _).add_const w).fun_div ((hasDerivAt_id' _).fun_add (((hasDerivAt_id' _).fun_add (((hasDerivAt_id' _).const_sub 1).mul_const w)).sqrt (by positivity))) (by positivity)
  rw [hder.deriv]
  grind

end ChargeDivisionBetweenTwoQuadraticRf
